import Mathlib

/-!
# Separation of two identical particles in an infinite well: direct and exchange terms

Two identical non-interacting particles occupy different levels n and m of an infinite well 0 < x < L, with orbitals ψₖ(x) = √(2/L) sin(kπx/L). Their spatial state is symmetric (η = +1) or antisymmetric (η = −1). The mean square separation is L²(Ad − η·Bx), with direct term Ad and exchange term Bx; xnm is the matrix element ∫ψₙxψₘ dx divided by L. The formulas used for Bx and xnm are those for odd n+m.

For n = 1, m = 2, the scaled distance s = |x₁−x₂|/L has probability density PD + η·PX. C02, C04, C24, C11, C13 and C33 are the cosine overlaps Cjk = ∫[cos(jπ(u+s))cos(kπu) + cos(kπ(u+s))cos(jπu)] du, integrated from 0 to 1−s; C00 equals 2(1−s). The closed forms of all integrals are taken as premises.
-/

open Real

namespace SeparationOfTwoIdenticalParticlesIn

/-- For distinct positive n and m, 1/(n−m)² − 1/(n+m)² equals 4nm/(n²−m²)². -/
theorem inverse_square_difference_of_level_indices (n m : ℝ) (hn : 0 < n) (hm : 0 < m) (hne : (n - m) ^ 2 ≠ 0)
    (hne1 : (n ^ 2 - m ^ 2) ^ 2 ≠ 0) :
    1 / (n - m) ^ 2 - 1 / (n + m) ^ 2 = 4 * n * m / (n ^ 2 - m ^ 2) ^ 2 := by
  grind

/-- The scaled second moments 1/3 − 1/(2π²n²) and 1/3 − 1/(2π²m²) of the two orbitals, minus 1/2 (twice the product of their scaled mean positions), add up to the direct term Ad = 1/6 − (1/n² + 1/m²)/(2π²). -/
theorem direct_term_from_diagonal_moments (n m Ad : ℝ) (hn : 0 < n) (hm : 0 < m)
    (eAd : Ad = 1 / 6 - (1 / n ^ 2 + 1 / m ^ 2) / (2 * π ^ 2)) :
    1 / 3 - 1 / (2 * π ^ 2 * n ^ 2) + (1 / 3 - 1 / (2 * π ^ 2 * m ^ 2)) - 1 / 2 = Ad := by
  subst eAd
  ring

/-- Twice the square of the scaled position matrix element xnm = −8nm/(π²(n²−m²)²) equals the exchange term Bx = 128n²m²/(π⁴(n²−m²)⁴). -/
theorem exchange_term_eq_twice_squared_matrix_element (n m Bx xnm : ℝ) (hn : 0 < n) (hm : 0 < m) (hne : π ^ 4 * (n ^ 2 - m ^ 2) ^ 4 ≠ 0)
    (hne1 : π ^ 2 * (n ^ 2 - m ^ 2) ^ 2 ≠ 0)
    (eBx : Bx = 128 * n ^ 2 * m ^ 2 / (π ^ 4 * (n ^ 2 - m ^ 2) ^ 4))
    (exnm : xnm = (-8) * n * m / (π ^ 2 * (n ^ 2 - m ^ 2) ^ 2)) :
    2 * xnm ^ 2 = Bx := by
  subst exnm eBx
  field_simp
  ring

/-- For levels 1 and 2, given the closed forms of the overlaps, the direct part of the distance density, PD = 2(1−s) + 4 sin(2πs)/(3π) − sin(4πs)/(6π), equals 2(1−s) − C02 − C04 + C24. -/
theorem direct_density_from_overlaps_levels_one_two (s C02 C04 C24 PD : ℝ) (hs : 0 < s) (hne : π * (0 ^ 2 - 2 ^ 2) ≠ 0)
    (hne1 : π * (0 ^ 2 - 4 ^ 2) ≠ 0) (hne2 : π * (2 ^ 2 - 4 ^ 2) ≠ 0)
    (eC02 : C02 = 2 * (2 * sin (2 * π * s) - 0 * sin (0 * π * s)) / (π * (0 ^ 2 - 2 ^ 2)))
    (eC04 : C04 = 2 * (4 * sin (4 * π * s) - 0 * sin (0 * π * s)) / (π * (0 ^ 2 - 4 ^ 2)))
    (eC24 : C24 = 2 * (4 * sin (4 * π * s) - 2 * sin (2 * π * s)) / (π * (2 ^ 2 - 4 ^ 2)))
    (ePD : PD = 2 * (1 - s) + 4 * sin (2 * π * s) / (3 * π) - sin (4 * π * s) / (6 * π)) :
    PD = 2 * (1 - s) - C02 - C04 + C24 := by
  subst ePD eC24 eC04 eC02
  ring

/-- For levels 1 and 2, given the closed forms of the overlaps, the exchange part of the distance density, PX = (1−s)(cos(πs) + cos(3πs)) − 3 sin(πs)/(2π) + 7 sin(3πs)/(6π), equals C11 + C33 − 2·C13. -/
theorem exchange_density_from_overlaps_levels_one_two (s C11 C13 C33 PX : ℝ) (hs : 0 < s) (hne : π * (1 ^ 2 - 3 ^ 2) ≠ 0)
    (eC11 : C11 = (1 - s) * cos (1 * π * s) - sin (1 * π * s) / (1 * π))
    (eC13 : C13 = 2 * (3 * sin (3 * π * s) - 1 * sin (1 * π * s)) / (π * (1 ^ 2 - 3 ^ 2)))
    (eC33 : C33 = (1 - s) * cos (3 * π * s) - sin (3 * π * s) / (3 * π))
    (ePX : PX = (1 - s) * (cos (π * s) + cos (3 * π * s)) - 3 * sin (π * s) / (2 * π) + 7 * sin (3 * π * s) / (6 * π)) :
    PX = C11 + C33 - 2 * C13 := by
  subst ePX eC33 eC13 eC11
  ring

end SeparationOfTwoIdenticalParticlesIn
